import Mathlib

/-!
# Parasitic loss of a Schottky mixer diode

A Schottky diode is modelled as a barrier in parallel with a lossless junction capacitance cs, this pair in series with a resistance rs. By thermionic emission, the barrier carries the current I = js·(exp(vv/vt) − 1), where vv is the forward voltage across the junction alone, js the saturation current and vt = k_B·T/q the thermal voltage. A constant direct current sets the bias, and rj is the small-signal junction resistance there, the reciprocal of dI/dvv.

The signal is one sinusoid of angular frequency w, with junction amplitude small compared with vt and no local oscillator. The parasitic loss, the signal power absorbed by the whole diode divided by that absorbed in rj, is then L = 1 + rs/rj + (w·cs)²·rs·rj; this expression is taken as given. At fixed absorbed power, the signal shifts the direct voltage in proportion to rj/L. All variables are positive.
-/

open Real

namespace ParasiticLossOfASchottkyMixer

/-- At forward junction voltage vv, the derivative of the barrier current I = js·(exp(vv/vt) − 1) with respect to vv equals (I + js)/vt. -/
theorem barrier_differential_conductance (vv vt js : ℝ) (hvv : 0 < vv) (hvt : 0 < vt) (hjs : 0 < js) :
    deriv (fun vv ↦ js * (exp (vv / vt) - 1)) vv = (js * (exp (vv / vt) - 1) + js) / vt := by
  have hder : HasDerivAt (fun vv ↦ js * (exp (vv / vt) - 1)) _ vv :=
    (((hasDerivAt_id' _).div_const vt).exp.sub_const 1).const_mul js
  rw [hder.deriv]
  ring

/-- The parasitic loss 1 + rs/rj + (w·cs)²·rs·rj equals 1 + 2·w·cs·rs, which does not contain the junction resistance, plus the term (rs/rj)·(1 − w·cs·rj)². -/
theorem parasitic_loss_completed_square (w cs rs rj : ℝ) (hw : 0 < w) (hcs : 0 < cs) (hrs : 0 < rs) (hrj : 0 < rj) :
    1 + rs / rj + (w * cs) ^ 2 * rs * rj = 1 + 2 * w * cs * rs + rs / rj * (1 - w * cs * rj) ^ 2 := by
  field_simp
  ring

/-- The junction resistance divided by the parasitic loss, rj/L, equals the reciprocal of 1/rj + rs/rj² + (w·cs)²·rs. -/
theorem junction_resistance_over_loss_eq_reciprocal_sum (w cs rs rj : ℝ) (hw : 0 < w) (hcs : 0 < cs) (hrs : 0 < rs) (hrj : 0 < rj) :
    rj / (1 + rs / rj + (w * cs) ^ 2 * rs * rj) = 1 / (1 / rj + rs / rj ^ 2 + (w * cs) ^ 2 * rs) := by
  field_simp

end ParasiticLossOfASchottkyMixer
